import Mathlib

/-!
# Pump power and sideband threshold in a Kerr ring resonator

A continuous laser drives one mode of a ring resonator with an instantaneous Kerr nonlinearity. All modes have the same loaded linewidth k (full width at half maximum, in angular frequency). Np is the photon number in the pumped mode, g > 0 the size of the downward shift of its resonance per photon, and De the angular frequency of the unshifted resonance minus that of the laser. With only this mode occupied, the steady-state pump power is proportional to Np(k²/4 + (De − g·Np)²).

The scaled variables are n = 2g·Np/k, dl = 2De/k and dd = D₂m²/k. Here ±m are the mode numbers of a weak sideband pair, counted from the pumped mode, and D₂ > 0 is the second derivative of the mode frequency with respect to mode number. The pair is at or above threshold when n² ≥ 1 + (dl + dd − 2n)².
-/

open Real

namespace PumpPowerAndSidebandThresholdIn

/-- The steady-state expression Np(k²/4 + (De − g·Np)²) for the pump power, multiplied by 8g/k³, equals n(1 + (dl − n)²) with n = 2g·Np/k and dl = 2De/k. -/
theorem scaled_pump_power_eq (k g Np De : ℝ) (hk : 0 < k) (hg : 0 < g) (hNp : 0 < Np) (hDe : 0 < De) :
    8 * g / k ^ 3 * Np * (k ^ 2 / 4 + (De - g * Np) ^ 2) = 2 * g * Np / k * (1 + (2 * De / k - 2 * g * Np / k) ^ 2) := by
  field_simp
  ring

/-- The margin n² − 1 − (dl + dd − 2n)² of the sideband threshold condition equals 2nq − 1 − q², where q stands for dl + dd − n. -/
theorem sideband_threshold_margin_in_terms_of_n_and_q (n dl dd : ℝ) (hn : 0 < n) (hdl : 0 < dl) (hdd : 0 < dd) :
    n ^ 2 - 1 - (dl + dd - 2 * n) ^ 2 = 2 * n * (dl + dd - n) - 1 - (dl + dd - n) ^ 2 := by
  ring

/-- At fixed scaled detuning dl, the derivative of the scaled pump power n(1 + (dl − n)²) with respect to the scaled photon number n is 1 + (dl − 2n)² − n². -/
theorem deriv_scaled_pump_power_wrt_photon_number (n dl : ℝ) (hn : 0 < n) (hdl : 0 < dl) :
    deriv (fun n ↦ n * (1 + (dl - n) ^ 2)) n = 1 + (dl - 2 * n) ^ 2 - n ^ 2 := by
  have hder : HasDerivAt (fun n ↦ n * (1 + (dl - n) ^ 2)) _ n :=
    (hasDerivAt_id' _).fun_mul ((((hasDerivAt_id' _).const_sub dl).fun_pow 2).const_add 1)
  rw [hder.deriv]
  ring

end PumpPowerAndSidebandThresholdIn
